import Mathlib

/-!
# Barrier crossing of a Cu adatom with exponential memory friction: Grote–Hynes factorization and isotope exponent

A Cu adatom of mass m classically crosses a parabolic barrier of frequency ω_b on Cu(100). Harmonic substrate modes supply the friction kernel K·exp(−|t|/τ). The transmission coefficient tends to the plateau L = λ/ω_b, where λ is the unstable growth rate.

Ws = ω_b·τ is the reduced memory time, RL = K/ω_b² the reduced coupling, and ths = L·Ws/(1+L·Ws). The Grote–Hynes equation L²+RL·ths = 1 is a premise. The variable s is the Laplace variable divided by ω_b. The abbreviations are als = (L+1/Ws)/2, qsy = 1/(L·Ws) and Dsy = 2L²+(1−L²)(1−ths). Ssy = (1−L²)/Dsy is the sensitivity −∂ln(L)/∂ln(RL) at fixed Ws.

The hopping rate is the transition-state rate times L. Their logarithmic derivatives with respect to ln(m), at fixed potential and substrate, are taken as given: −1/2 for the transition-state rate and (1−ths)·Ssy/2 for L.
-/

open Real

namespace BarrierCrossingOfACuAdatom

/-- For positive s, L and Ws, with RL fixed by the Grote–Hynes equation, the cubic denominator (s² − 1)(1 + s·Ws) + RL·Ws·s of the adatom's Laplace-transformed response function factorizes as Ws·(s − L)(s² + 2·als·s + qsy). -/
theorem response_cubic_factorizes_at_grote_hynes_root (s L Ws ths RL als qsy : ℝ) (hs : 0 < s) (hL : 0 < L) (hWs : 0 < Ws)
    (eths : ths = L * Ws / (1 + L * Ws)) (eRL : RL = (1 - L ^ 2) / ths)
    (eals : als = (L + 1 / Ws) / 2) (eqsy : qsy = 1 / (L * Ws)) :
    (s ^ 2 - 1) * (1 + s * Ws) + RL * Ws * s = Ws * (s - L) * (s ^ 2 + 2 * als * s + qsy) := by
  subst eqsy eals eRL eths
  field_simp
  ring

/-- For positive L and Ws and nonzero Dsy, the two contributions to the isotope exponent of the hopping rate, −1/2 from the transition-state rate and (1 − ths)·Ssy/2 from the plateau, add up to −L²/Dsy. -/
theorem mass_exponents_sum_to_isotope_exponent (L Ws ths Dsy Ssy : ℝ) (hL : 0 < L) (hWs : 0 < Ws) (hne : Dsy ≠ 0)
    (eths : ths = L * Ws / (1 + L * Ws)) (eDsy : Dsy = 2 * L ^ 2 + (1 - L ^ 2) * (1 - ths))
    (eSsy : Ssy = (1 - L ^ 2) / Dsy) :
    (-1) / 2 + (1 - ths) * Ssy / 2 = (-L ^ 2) / Dsy := by
  subst eSsy eDsy eths
  grind

end BarrierCrossingOfACuAdatom
